import Mathlib

/-!
# Thermal noise of a long-channel MOSFET: saturation and zero drain-source voltage

A long-channel silicon nMOSFET has constant electron mobility and an inversion charge linear in the surface potential. Current flows by drift and diffusion. Each slice of the channel is assumed to have the Nyquist noise of its own conductance, uncorrelated with the other slices.

The symbol qs is the normalised electron charge at the source end, Q/(2·n·C_ox·U_T), with Q the magnitude of the electron charge per area there, n the slope factor, C_ox the oxide capacitance per area and U_T = kT/e. The symbol ratio is G_n/G_ms in saturation, where the charge at the drain end is taken as zero. Here G_n is the one-sided spectral density of the drain thermal noise current divided by 4kT, and G_ms = −∂I/∂V_S is the source transconductance, with I the drain current and V_S the source voltage.
-/

open Real

namespace ThermalNoiseOfALongChannel

/-- In saturation, the ratio of noise conductance to source transconductance, given as 2(qs + 3/4)/(3(qs + 1)), equals 2/3 − 1/(6(qs + 1)). -/
theorem saturation_noise_ratio_eq_two_thirds_sub (qs ratio : ℝ) (hqs : 0 < qs) (eratio : ratio = 2 * (qs + 3 / 4) / (3 * (qs + 1))) :
    ratio = 2 / 3 - 1 / (6 * (qs + 1)) := by
  subst eratio
  field_simp
  ring

/-- With the drain-end charge set equal to the source-end charge, as at zero drain-source voltage, the formula for the normalised charge averaged over the channel length gives qs. -/
theorem average_charge_eq_source_charge_of_equal_ends (qs : ℝ) (hqs : 0 < qs) :
    (4 * qs ^ 2 + 4 * qs * qs + 4 * qs ^ 2 + 3 * qs + 3 * qs) / (6 * (qs + qs + 1)) = qs := by
  field_simp
  ring

end ThermalNoiseOfALongChannel
